import Mathlib

/-!
# Read signal and optimum bit-line capacitance of a ferroelectric memory cell

A ferroelectric capacitor of non-switching capacitance cf connects through an ideal switch to a floating bit line of constant capacitance cb, initially at 0 V. The capacitor's plate rises quasi-statically from 0 V to the supply voltage vd, without leakage. The final capacitor voltage is vd minus the bit-line voltage. State "0" delivers cf times this voltage as charge to the bit line. State "1", when fully switched, delivers in addition q, twice the remanent polarisation times the capacitor area.

Full switching requires the capacitor voltage to reach the saturation voltage vs. The symbol w is the supply voltage minus vs, so vs + w is the supply voltage. The smallest bit-line capacitance allowing full switching is C* = (q + cf·vs)/w. The read signal is the bit-line voltage of state "1" minus that of state "0". All symbols are positive reals.
-/

open Real

namespace ReadSignalAndOptimumBitLine

/-- The bit-line voltage V₁ = (q + cf·vd)/(cb + cf) satisfies the charge balance of the fully switched state "1": cb·V₁ = q + cf·(vd − V₁). -/
theorem state_one_voltage_satisfies_charge_conservation (q cf cb vd : ℝ) (hq : 0 < q) (hcf : 0 < cf) (hcb : 0 < cb) (hvd : 0 < vd) :
    cb * (q + cf * vd) / (cb + cf) = q + cf * (vd - (q + cf * vd) / (cb + cf)) := by
  field_simp
  ring

/-- The bit-line voltage V₀ = cf·vd/(cb + cf) satisfies the charge balance of state "0": cb·V₀ = cf·(vd − V₀). -/
theorem state_zero_voltage_satisfies_charge_conservation (cf cb vd : ℝ) (hcf : 0 < cf) (hcb : 0 < cb) (hvd : 0 < vd) :
    cb * cf * vd / (cb + cf) = cf * (vd - cf * vd / (cb + cf)) := by
  field_simp
  ring

/-- With full switching, the bit-line voltages of states "1" and "0" differ by q/(cb + cf). -/
theorem read_signal_eq_switched_charge_div_total_capacitance (q cf cb vd : ℝ) (hq : 0 < q) (hcf : 0 < cf) (hcb : 0 < cb) (hvd : 0 < vd) :
    (q + cf * vd) / (cb + cf) - cf * vd / (cb + cf) = q / (cb + cf) := by
  ring

/-- The derivative of the fully switched read signal q/(cb + cf) with respect to the bit-line capacitance cb is −q/(cb + cf)². -/
theorem deriv_read_signal_wrt_bit_line_capacitance (q cf cb : ℝ) (hq : 0 < q) (hcf : 0 < cf) (hcb : 0 < cb) :
    deriv (fun cb ↦ q / (cb + cf)) cb = (-q) / (cb + cf) ^ 2 := by
  have hder : HasDerivAt (fun cb ↦ q / (cb + cf)) _ cb :=
    (hasDerivAt_const _ q).fun_div ((hasDerivAt_id' _).add_const cf) (by positivity)
  rw [hder.deriv]
  ring

/-- The bit-line capacitance C* = (q + cf·vs)/w and the cell capacitance cf add up to (q + cf·(vs + w))/w. -/
theorem total_capacitance_at_full_switching_limit (q cf vs w : ℝ) (hq : 0 < q) (hcf : 0 < cf) (hvs : 0 < vs) (hw : 0 < w) :
    (q + cf * vs) / w + cf = (q + cf * (vs + w)) / w := by
  field_simp
  ring

/-- At the bit-line capacitance C*, the read signal q/(C* + cf) equals q·w/(q + cf·(vs + w)). -/
theorem read_signal_at_full_switching_limit (q cf vs w : ℝ) (hq : 0 < q) (hcf : 0 < cf) (hvs : 0 < vs) (hw : 0 < w) :
    q / ((q + cf * vs) / w + cf) = q * w / (q + cf * (vs + w)) := by
  field_simp
  ring

/-- At the bit-line capacitance C*, the supply voltage vs + w minus the bit-line voltage of the fully switched state "1" equals the saturation voltage vs. -/
theorem capacitor_voltage_eq_saturation_voltage_at_full_switching_limit (q cf vs w : ℝ) (hq : 0 < q) (hcf : 0 < cf) (hvs : 0 < vs) (hw : 0 < w) :
    vs + w - (q + cf * (vs + w)) / ((q + cf * vs) / w + cf) = vs := by
  field_simp
  ring

end ReadSignalAndOptimumBitLine
